import Mathlib

/-!
# Response of the logarithmic annealing law to the limits of the barrier band

Etch defects in a germanium surface are annealed at constant temperature T for a time t. In the model, each defect disappears independently at the first-order rate f·exp(−E/kT), with barrier E, a common constant attempt rate f and Boltzmann's constant k. No defects are created. The barriers are initially spread uniformly from the lower band limit ea to the upper band limit eb, so the band width is W = eb − ea.

The symbol th is the annealing edge, the energy kT(ln(ft) + γ), where γ is Euler's constant. It does not depend on ea or eb. When the edge lies several kT inside both band limits, the remaining fraction of defects is approximated by the logarithmic law R = (eb − th)/(eb − ea), the share of the band above the edge. The theorems differentiate this expression for positive th, ea, eb and nonzero W.
-/

open Real

namespace ResponseOfTheLogarithmicAnnealingLaw

/-- At fixed annealing edge th and upper band limit eb, the derivative of the logarithmic-law fraction R with respect to the lower band limit ea is (eb − th)/(eb − ea)², that is, R/W. -/
theorem log_law_fraction_deriv_lower_band_limit (th ea eb : ℝ) (hth : 0 < th) (hea : 0 < ea) (heb : 0 < eb) (hne : eb - ea ≠ 0)
    (hne1 : (eb - ea) ^ 2 ≠ 0) :
    deriv (fun ea ↦ (eb - th) / (eb - ea)) ea = (eb - th) / (eb - ea) ^ 2 := by
  have hder : HasDerivAt (fun ea ↦ (eb - th) / (eb - ea)) _ ea :=
    (hasDerivAt_const _ (eb - th)).fun_div ((hasDerivAt_id' _).const_sub eb) hne
  rw [hder.deriv]
  ring

/-- At fixed annealing edge th and lower band limit ea, the derivative of the logarithmic-law fraction R with respect to the upper band limit eb is (1 − R)/W. -/
theorem log_law_fraction_deriv_upper_band_limit (th ea eb : ℝ) (hth : 0 < th) (hea : 0 < ea) (heb : 0 < eb) (hne : eb - ea ≠ 0) :
    deriv (fun eb ↦ (eb - th) / (eb - ea)) eb = (1 - (eb - th) / (eb - ea)) / (eb - ea) := by
  have hder : HasDerivAt (fun eb ↦ (eb - th) / (eb - ea)) _ eb :=
    ((hasDerivAt_id' _).sub_const th).fun_div ((hasDerivAt_id' _).sub_const ea) hne
  rw [hder.deriv]
  field_simp

end ResponseOfTheLogarithmicAnnealingLaw
